import Mathlib

/-!
# Single-oscillator susceptibility: dielectric contrast, dispersion and local field

The valence electrons of a solid are assumed to respond to light as a single oscillator. Below the gap, the susceptibility is χ = ε − 1 = P2/(A2 − u). Here A2 is the squared oscillator energy (optical gap), u = (ħω)² is the squared photon energy, and P2 = ħ²Ne²/(ε₀m) is the squared plasma energy at participating electron density N. χ₁ and χ₂ denote χ at u = u1 and u = u2.

When two phases are compared, A2 is the squared gap of the amorphous phase (a) and C2 that of the crystalline phase (c). Their contrast ratio is χ_c/χ_a = (N_c/N_a)(A2 − u)/(C2 − u).

With a local field, the electrons feel F + Lf·P/ε₀, where F is the macroscopic field, P the polarisation and Lf a constant. A2 is then the squared oscillator energy without the local-field term.
-/

open Real

namespace SingleOscillatorSusceptibilityDielectricContrastDispersion

/-- The gap factor (A2 − u)/(C2 − u) of the contrast ratio has the derivative (A2 − C2)/(C2 − u)² with respect to the squared photon energy u, for u ≠ C2. -/
theorem deriv_contrast_gap_factor_wrt_squared_photon_energy (A2 C2 u : ℝ) (hA2 : 0 < A2) (hC2 : 0 < C2) (hu : 0 < u) (hne : C2 - u ≠ 0)
    (hne1 : (C2 - u) ^ 2 ≠ 0) :
    deriv (fun u ↦ (A2 - u) / (C2 - u)) u = (A2 - C2) / (C2 - u) ^ 2 := by
  have hder : HasDerivAt (fun u ↦ (A2 - u) / (C2 - u)) _ u :=
    ((hasDerivAt_id' _).const_sub A2).fun_div ((hasDerivAt_id' _).const_sub C2) hne
  rw [hder.deriv]
  ring

/-- Two distinct susceptibilities χ₁ and χ₂ of one single oscillator, at squared photon energies u1 and u2 away from the pole, give its squared gap: (u2·χ₂ − u1·χ₁)/(χ₂ − χ₁) = A2. -/
theorem squared_gap_from_two_susceptibilities (P2 A2 u1 u2 : ℝ) (hP2 : 0 < P2) (hA2 : 0 < A2) (hu1 : 0 < u1) (hu2 : 0 < u2)
    (hne : P2 / (A2 - u2) - P2 / (A2 - u1) ≠ 0) (hne1 : A2 - u2 ≠ 0) (hne2 : A2 - u1 ≠ 0) :
    (u2 * P2 / (A2 - u2) - u1 * P2 / (A2 - u1)) / (P2 / (A2 - u2) - P2 / (A2 - u1)) = A2 := by
  grind

/-- Two distinct susceptibilities χ₁ and χ₂ of one single oscillator, at squared photon energies u1 and u2 away from the pole, give its squared plasma energy: χ₁χ₂(u2 − u1)/(χ₂ − χ₁) = P2. -/
theorem squared_plasma_energy_from_two_susceptibilities (P2 A2 u1 u2 : ℝ) (hP2 : 0 < P2) (hA2 : 0 < A2) (hu1 : 0 < u1) (hu2 : 0 < u2)
    (hne : P2 / (A2 - u2) - P2 / (A2 - u1) ≠ 0) (hne1 : A2 - u1 ≠ 0) (hne2 : A2 - u2 ≠ 0) :
    P2 / (A2 - u1) * (P2 / (A2 - u2)) * (u2 - u1) / (P2 / (A2 - u2) - P2 / (A2 - u1)) = P2 := by
  grind

/-- For χ₀ = P2/(A2 − u), positive Lf and nonzero denominators, the local-field susceptibility χ₀/(1 − Lf·χ₀) equals P2/(A2 − Lf·P2 − u). This is the single-oscillator form with the same squared plasma energy and with A2 replaced by A2 − Lf·P2. -/
theorem local_field_shifts_squared_oscillator_energy (P2 A2 Lf u : ℝ) (hP2 : 0 < P2) (hA2 : 0 < A2) (hLf : 0 < Lf) (hu : 0 < u)
    (hne : 1 - Lf * P2 / (A2 - u) ≠ 0) (hne1 : A2 - u ≠ 0) (hne2 : A2 - Lf * P2 - u ≠ 0) :
    P2 / (A2 - u) / (1 - Lf * P2 / (A2 - u)) = P2 / (A2 - Lf * P2 - u) := by
  field_simp
  ring

end SingleOscillatorSusceptibilityDielectricContrastDispersion
